import Mathlib

/-!
# Adatom exchange between the top of a mesa and its side facets

A straight mesa has a flat top of width 2a between two identical side facets of length b. Adatoms are supplied at the rate F per unit area on all planes, diffuse with diffusivity D and are lost only by incorporation. The densities are stationary, and no adatoms pass the foot of a facet.

The position x is measured across the top from its centre, and s is the distance from the upper edge down along a facet. L1 (top) and L2 (facet) are the incorporation lengths √(Dτ), with τ the incorporation time of the plane; the incorporation rate per unit area is D/L1² or D/L2² times the adatom density. J is the net number of adatoms crossing one upper edge from facet to top per unit time and edge length, here taken as positive. n2i is the adatom density at s on a long facet (b → ∞).
-/

open Real

namespace AdatomExchangeBetweenTheTopOf

/-- For the adatom density F·L1²/D + (J·L1/D)·cosh(x/L1)/sinh(a/L1) on the top, the diffusive flow into the top at the edge x = a equals J. -/
theorem top_density_gives_edge_current (a L1 F D J : ℝ) (ha : 0 < a) (hL1 : 0 < L1) (hF : 0 < F) (hD : 0 < D) (hJ : 0 < J) :
    D * deriv (fun x ↦ F * L1 ^ 2 / D + J * L1 * cosh (x / L1) / (D * sinh (a / L1))) a = J := by
  have hder : HasDerivAt (fun x ↦ F * L1 ^ 2 / D + J * L1 * cosh (x / L1) / (D * sinh (a / L1))) _ a :=
    ((((hasDerivAt_id' _).div_const L1).cosh.const_mul (J * L1)).div_const (D * sinh (a / L1))).const_add (F * L1 ^ 2 / D)
  rw [hder.deriv]
  field_simp

/-- For the adatom density F·L2²/D − (J·L2/D)·cosh((b − s)/L2)/sinh(b/L2) on a facet of length b, the diffusive flow out of the facet at the upper edge s = 0 equals J. -/
theorem facet_density_gives_edge_current (b L2 F D J : ℝ) (hb : 0 < b) (hL2 : 0 < L2) (hF : 0 < F) (hD : 0 < D) (hJ : 0 < J) :
    D * deriv (fun s ↦ F * L2 ^ 2 / D - J * L2 * cosh ((b - s) / L2) / (D * sinh (b / L2))) 0 = J := by
  have hder : HasDerivAt (fun s ↦ F * L2 ^ 2 / D - J * L2 * cosh ((b - s) / L2) / (D * sinh (b / L2))) _ 0 :=
    (((((hasDerivAt_id' _).const_sub b).div_const L2).cosh.const_mul (J * L2)).div_const (D * sinh (b / L2))).const_sub (F * L2 ^ 2 / D)
  rw [hder.deriv]
  field_simp
  ring

/-- For the same density on a facet of length b, the diffusive flux is zero at the foot s = b. -/
theorem facet_flux_vanishes_at_foot (b L2 F D J : ℝ) (hb : 0 < b) (hL2 : 0 < L2) (hF : 0 < F) (hD : 0 < D) (hJ : 0 < J) :
    D * deriv (fun s ↦ F * L2 ^ 2 / D - J * L2 * cosh ((b - s) / L2) / (D * sinh (b / L2))) b = 0 := by
  have hder : HasDerivAt (fun s ↦ F * L2 ^ 2 / D - J * L2 * cosh ((b - s) / L2) / (D * sinh (b / L2))) _ b :=
    (((((hasDerivAt_id' _).const_sub b).div_const L2).cosh.const_mul (J * L2)).div_const (D * sinh (b / L2))).const_sub (F * L2 ^ 2 / D)
  rw [hder.deriv]
  norm_num

/-- On a long facet with the adatom density F·L2²/D − (J·L2/D)·exp(−s/L2), the incorporation rate at the distance s from the upper edge is lower than the supply F by (J/L2)·exp(−s/L2). -/
theorem long_facet_incorporation_deficit (s L2 F D J n2i : ℝ) (hs : 0 < s) (hL2 : 0 < L2) (hF : 0 < F) (hD : 0 < D) (hJ : 0 < J)
    (en2i : n2i = F * L2 ^ 2 / D - J * L2 * exp ((-s) / L2) / D) :
    F - D * n2i / L2 ^ 2 = J * exp ((-s) / L2) / L2 := by
  subst en2i
  field_simp
  ring

end AdatomExchangeBetweenTheTopOf
